import Mathlib

/-!
# Die area for maximum revenue per wafer: yield loss and sensitivities

A wafer is divided into dies of area A, their number taken as wafer area divided by A. A good die sells for a value proportional to Aᵇ with b > 1, a bad one for nothing, and k = b − 1. The yield, the probability that a die is good, is (1 + A·D/a)⁻ᵃ, where D is the mean number of killing defects per unit area and a is the dimensionless clustering parameter. The elasticity of a quantity is its relative change per relative change of a variable. For the yield as a function of A it is −A·D/(1 + A·D/a); without the minus sign this is the yield-loss elasticity. For 0 < k < a, the expected revenue per wafer is greatest at the die area a·k/(D·(a − k)).
-/

open Real

namespace DieAreaForMaximumRevenuePer

/-- The derivative of the yield-loss elasticity A·D/(1 + A·D/a) with respect to die area A is D/(1 + A·D/a)². -/
theorem deriv_yield_loss_elasticity (A D a : ℝ) (hA : 0 < A) (hD : 0 < D) (ha : 0 < a) :
    deriv (fun A ↦ A * D / (1 + A * D / a)) A = D / (1 + A * D / a) ^ 2 := by
  have hder : HasDerivAt (fun A ↦ A * D / (1 + A * D / a)) _ A :=
    ((hasDerivAt_id' _).mul_const D).fun_div ((((hasDerivAt_id' _).mul_const D).div_const a).const_add 1) (by positivity)
  rw [hder.deriv]
  ring

/-- The elasticity of the optimal die area a·k/(D·(a − k)) with respect to the clustering parameter a, at fixed D and k, is −k/(a − k). -/
theorem optimal_area_elasticity_wrt_clustering (D a k : ℝ) (hD : 0 < D) (ha : 0 < a) (hk : 0 < k) (hne : a * k / (D * (a - k)) ≠ 0)
    (hne1 : D * (a - k) ≠ 0) (hne2 : a - k ≠ 0) :
    a * deriv (fun a ↦ a * k / (D * (a - k))) a / (a * k / (D * (a - k))) = (-k) / (a - k) := by
  have hder : HasDerivAt (fun a ↦ a * k / (D * (a - k))) _ a :=
    ((hasDerivAt_id' _).mul_const k).fun_div (((hasDerivAt_id' _).sub_const k).const_mul D) hne1
  rw [hder.deriv]
  field_simp
  ring

/-- The elasticity of the optimal die area a·k/(D·(a − k)) with respect to k, the value exponent minus one, at fixed D and a, is a/(a − k). -/
theorem optimal_area_elasticity_wrt_reduced_value_exponent (D a k : ℝ) (hD : 0 < D) (ha : 0 < a) (hk : 0 < k) (hne : a * k / (D * (a - k)) ≠ 0)
    (hne1 : D * (a - k) ≠ 0) (hne2 : a - k ≠ 0) :
    k * deriv (fun k ↦ a * k / (D * (a - k))) k / (a * k / (D * (a - k))) = a / (a - k) := by
  have hder : HasDerivAt (fun k ↦ a * k / (D * (a - k))) _ k :=
    ((hasDerivAt_id' _).const_mul a).fun_div (((hasDerivAt_id' _).const_sub a).const_mul D) hne1
  rw [hder.deriv]
  field_simp
  ring

end DieAreaForMaximumRevenuePer
